import Mathlib

/-!
# Landé g factors from the coupling of two angular momenta

In a weak magnetic field B, an atomic sublevel with magnetic quantum number M shifts to first order by gμ_B·B·M, where μ_B is the Bohr magneton. The nucleus is fixed and spinless. The orbital g factor is 1 and the spin g factor is 2, or gs when left general.

For two coupled parts with definite angular momentum quantum numbers Ja and Jb, factors g_a and g_b, and total quantum number Jt, the projection theorem gives g = g_a·w_a + g_b·w_b. Here w_a = [Jt(Jt+1) + Ja(Ja+1) − Jb(Jb+1)]/[2Jt(Jt+1)], and w_b has Ja and Jb exchanged. The theorems take this formula as given.

Kq and g1 are the angular momentum quantum number and g factor of a part to which one spin 1/2 is added. In jK coupling, this part is the core coupled to the outer electron's orbital motion.
-/

open Real

namespace LandGFactorsFromTheCoupling

/-- For positive Ja, Jb and Jt, the weights w_a and w_b of the two coupled parts add up to 1. -/
theorem projection_weights_sum_to_one (Ja Jb Jt : ℝ) (hJa : 0 < Ja) (hJb : 0 < Jb) (hJt : 0 < Jt) :
    1 * (Jt * (Jt + 1) + Ja * (Ja + 1) - Jb * (Jb + 1)) / (2 * Jt * (Jt + 1)) + 1 * (Jt * (Jt + 1) + Jb * (Jb + 1) - Ja * (Ja + 1)) / (2 * Jt * (Jt + 1)) = 1 := by
  field_simp
  ring

/-- For positive L = Ja, S = Jb and J = Jt, weighting the orbital factor 1 and the spin factor 2 gives the Landé formula 1 + [J(J+1) + S(S+1) − L(L+1)]/[2J(J+1)]. -/
theorem ls_weighted_sum_eq_lande_formula (Ja Jb Jt : ℝ) (hJa : 0 < Ja) (hJb : 0 < Jb) (hJt : 0 < Jt) :
    1 * (Jt * (Jt + 1) + Ja * (Ja + 1) - Jb * (Jb + 1)) / (2 * Jt * (Jt + 1)) + 2 * (Jt * (Jt + 1) + Jb * (Jb + 1) - Ja * (Ja + 1)) / (2 * Jt * (Jt + 1)) = 1 + (Jt * (Jt + 1) + Jb * (Jb + 1) - Ja * (Ja + 1)) / (2 * Jt * (Jt + 1)) := by
  field_simp
  ring

/-- When a spin 1/2 with factor 2 is coupled to a part with positive Kq and g1 to give the total Kq + 1/2, the weighted sum of the factors equals g1 + (2 − g1)/(2Kq + 1). -/
theorem g_factor_adding_spin_half_j_plus (g1 Kq : ℝ) (hg1 : 0 < g1) (hKq : 0 < Kq) :
    g1 * ((Kq + 1 / 2) * (Kq + 1 / 2 + 1) + Kq * (Kq + 1) - 1 / 2 * (1 / 2 + 1)) / (2 * (Kq + 1 / 2) * (Kq + 1 / 2 + 1)) + 2 * ((Kq + 1 / 2) * (Kq + 1 / 2 + 1) + 1 / 2 * (1 / 2 + 1) - Kq * (Kq + 1)) / (2 * (Kq + 1 / 2) * (Kq + 1 / 2 + 1)) = g1 + (2 - g1) / (2 * Kq + 1) := by
  field_simp
  ring

/-- When a spin 1/2 with factor 2 is coupled to a part with positive Kq and g1 to give the nonzero total Kq − 1/2, the weighted sum of the factors equals g1 − (2 − g1)/(2Kq + 1). -/
theorem g_factor_adding_spin_half_j_minus (g1 Kq : ℝ) (hg1 : 0 < g1) (hKq : 0 < Kq) (hne : 2 * (Kq - 1 / 2) * (Kq - 1 / 2 + 1) ≠ 0) :
    g1 * ((Kq - 1 / 2) * (Kq - 1 / 2 + 1) + Kq * (Kq + 1) - 1 / 2 * (1 / 2 + 1)) / (2 * (Kq - 1 / 2) * (Kq - 1 / 2 + 1)) + 2 * ((Kq - 1 / 2) * (Kq - 1 / 2 + 1) + 1 / 2 * (1 / 2 + 1) - Kq * (Kq + 1)) / (2 * (Kq - 1 / 2) * (Kq - 1 / 2 + 1)) = g1 - (2 - g1) / (2 * Kq + 1) := by
  grind

/-- For positive Kq and g1, the term (1 − g1/2)/(Kq + 1/2) in the g factor of jK coupling equals the term (2 − g1)/(2Kq + 1) that comes from adding a spin 1/2. -/
theorem jk_spin_term_eq_spin_half_term (g1 Kq : ℝ) (hg1 : 0 < g1) (hKq : 0 < Kq) :
    (1 - g1 / 2) / (Kq + 1 / 2) = (2 - g1) / (2 * Kq + 1) := by
  field_simp

/-- With a positive spin factor gs, the LS-coupling g factors of the two J = 2 levels of p², ³P₂ and ¹D₂, add up to (3 + gs)/2. -/
theorem g_sum_p2_j2_with_general_spin_factor (gs : ℝ) (hgs : 0 < gs) :
    1 * (2 * (2 + 1) + 1 * (1 + 1) - 1 * (1 + 1)) / (2 * 2 * (2 + 1)) + gs * (2 * (2 + 1) + 1 * (1 + 1) - 1 * (1 + 1)) / (2 * 2 * (2 + 1)) + (1 * (2 * (2 + 1) + 2 * (2 + 1) - 0 * (0 + 1)) / (2 * 2 * (2 + 1)) + gs * (2 * (2 + 1) + 0 * (0 + 1) - 2 * (2 + 1)) / (2 * 2 * (2 + 1))) = (3 + gs) / 2 := by
  ring

end LandGFactorsFromTheCoupling
